import Mathlib

/-!
# Ignition voltage of a gas gap in series with a dielectric

A conducting wafer faces a dielectric-covered electrode across a plane-parallel gas gap. Gas and dielectric are uncharged, and the field is electrostatic. The gap width is dd, xx or x. The dielectric has thickness tt and relative permittivity ee; ss = tt/ee is its equivalent gas width.

Electrons make α = Ap·exp(−Bp/E) ionisations per unit length (pressure p, field E, gas constants A and B). Each ion releases γ electrons at the cathode. Townsend's criterion α·xx = log(1+1/γ), with log the natural logarithm, gives the ignition voltage across gas and dielectric together: V_b = b(xx+ss)/log(xx/a) for xx > a. Here b = Bp, and a = log(1+1/γ)/(Ap) is the width at or below which no gap ignites.

At an applied voltage U, the reduced gap width is u = b·xx/U, and the gap ignites when u·exp(−u) ≥ (a·b/U)·exp(b·ss/U).
-/

open Real

namespace IgnitionVoltageOfAGasGap

/-- The fraction of the voltage across the gas, written as the series divider ratio (ee/tt)/(ee/tt + 1/dd), equals dd/(dd + tt/ee). -/
theorem gas_voltage_fraction_eq_width_ratio (dd tt ee : ℝ) (hdd : 0 < dd) (htt : 0 < tt) (hee : 0 < ee) :
    ee / tt / (ee / tt + 1 / dd) = dd / (dd + tt / ee) := by
  field_simp

/-- Where log(xx/a) ≠ 0, the ignition voltage expression b(xx + ss)/log(xx/a) has the derivative b·g(xx)/(log(xx/a))² with respect to the gap width xx, where g(xx) = log(xx/a) − 1 − ss/xx. -/
theorem deriv_ignition_voltage_wrt_gap_width (a b ss xx : ℝ) (ha : 0 < a) (hb : 0 < b) (hss : 0 < ss) (hxx : 0 < xx)
    (hne : log (xx / a) ≠ 0) (hne1 : (log (xx / a)) ^ 2 ≠ 0) :
    deriv (fun xx ↦ b * (xx + ss) / log (xx / a)) xx = b * (log (xx / a) - 1 - ss / xx) / (log (xx / a)) ^ 2 := by
  have hder : HasDerivAt (fun xx ↦ b * (xx + ss) / log (xx / a)) _ xx :=
    (((hasDerivAt_id' _).add_const ss).const_mul b).fun_div (((hasDerivAt_id' _).div_const a).log (by positivity)) hne
  rw [hder.deriv]
  field_simp
  ring

/-- The factor g(x) = log(x/a) − 1 − ss/x in the slope of the ignition voltage has the derivative 1/x + ss/x² with respect to the gap width x. -/
theorem deriv_sign_factor_of_ignition_voltage_slope (x a ss : ℝ) (hx : 0 < x) (ha : 0 < a) (hss : 0 < ss) :
    deriv (fun x ↦ log (x / a) - 1 - ss / x) x = 1 / x + ss / x ^ 2 := by
  have hder : HasDerivAt (fun x ↦ log (x / a) - 1 - ss / x) _ x :=
    ((((hasDerivAt_id' _).div_const a).log (by positivity)).sub_const 1).fun_sub ((hasDerivAt_const _ ss).fun_div (hasDerivAt_id' _) (by positivity))
  rw [hder.deriv]
  field_simp
  ring

/-- For u > 0, the left side u·exp(−u) of the ignition condition at fixed voltage has the derivative (1 − u)·exp(−u) with respect to the reduced gap width u. -/
theorem deriv_ignition_condition_wrt_reduced_gap_width (u : ℝ) (hu : 0 < u) :
    deriv (fun u ↦ u * exp (-u)) u = (1 - u) * exp (-u) := by
  have hder : HasDerivAt (fun u ↦ u * exp (-u)) _ u :=
    (hasDerivAt_id' _).fun_mul (hasDerivAt_id' _).fun_neg.exp
  rw [hder.deriv]
  ring

end IgnitionVoltageOfAGasGap
